import Mathlib

/-!
# Charge and peak field of an abrupt p–n junction

An abrupt p–n junction is in thermal equilibrium, with full ionisation, Boltzmann statistics, uniform doping on each side and a single permittivity ε. The elementary charge is q, and v is the thermal voltage kT/q.

On the n side, N is the donor density, g the intrinsic carrier density, u the electrostatic potential and u1 its value in the neutral n-side bulk. The zero of potential is chosen so that the electron density is g·exp(u/v) and the hole density g·exp(−u/v).

For the whole junction, A and D are the acceptor and donor densities and V is the built-in potential. P, Q and Z are the sums of electron and hole density in the n-side bulk, in the p-side bulk and at the junction plane. The potential drop across the n side is (A·V + v·(P − Q))/(A + D). With E the peak field, ε·E²/(2q) equals D times this drop, minus v·(P − Z).
-/

open Real

namespace ChargeAndPeakFieldOfAn

/-- On the n side, the derivative of N·(u1 − u) + 2·g·v·cosh(u/v) with respect to the potential u is minus the net charge density in units of q, that is, minus the sum of donor and hole densities less the electron density. -/
theorem deriv_n_side_potential_function_eq_neg_net_charge (u u1 N g v : ℝ) (hu : 0 < u) (hu1 : 0 < u1) (hN : 0 < N) (hg : 0 < g) (hv : 0 < v) :
    deriv (fun u ↦ N * (u1 - u) + 2 * g * v * cosh (u / v)) u = -(N + g * exp ((-u) / v) - g * exp (u / v)) := by
  have hder : HasDerivAt (fun u ↦ N * (u1 - u) + 2 * g * v * cosh (u / v)) _ u :=
    (((hasDerivAt_id' _).const_sub u1).const_mul N).fun_add (((hasDerivAt_id' _).div_const v).cosh.const_mul (2 * g * v))
  rw [hder.deriv]
  simp only [Real.sinh_eq, Real.cosh_eq, Real.tanh_eq_sinh_div_cosh]
  field_simp
  ring

/-- With the n-side potential drop inserted, the n-side expression for ε·E²/(2q) equals A·D/(A + D) times the built-in potential reduced by v·(P/D + Q/A), plus v·Z from the carriers at the junction plane. -/
theorem n_side_peak_field_expression_eq_two_sided_form (v A D V P Q Z : ℝ) (hv : 0 < v) (hA : 0 < A) (hD : 0 < D) (hV : 0 < V) (hP : 0 < P)
    (hQ : 0 < Q) (hZ : 0 < Z) :
    D * (A * V + v * (P - Q)) / (A + D) - v * (P - Z) = A * D / (A + D) * (V - v * (P / D + Q / A)) + v * Z := by
  field_simp
  ring

end ChargeAndPeakFieldOfAn
